import Mathlib

/-!
# Throughput of a batch furnace for atomic layer deposition on wafers with holes

A furnace coats a batch of Bs wafers with Al₂O₃ by atomic layer deposition in ns cycles. Loading and unloading take the time ts per run; purges and valve switching take ca per cycle. The doses are supply-limited and last until saturation, so they take cb·Bs per cycle, where cb, the dose time per wafer and cycle, is proportional to the coated area. The throughput is Bs/(ts + ns·(ca + cb·Bs)), with Bs treated as real.

The wafers carry cylindrical holes of diameter ws and depth Ls. A conformal film of thickness Hs, with square corners and 2·Hs < ws, narrows each hole to diameter ws − 2·Hs and leaves its depth unchanged. The factor fs is the coated area, averaged over the cycles, divided by the flat area of both faces. Where fs appears, cb is the flat-wafer dose time and fs·cb the true one. All quantities are positive.
-/

open Real

namespace ThroughputOfABatchFurnaceFor

/-- The volume lost by a cylindrical hole of depth Ls when its diameter shrinks from ws to ws − 2·Hs equals π·Ls·Hs·(ws − Hs). -/
theorem film_volume_in_hole (ws Ls Hs : ℝ) (hws : 0 < ws) (hLs : 0 < Ls) (hHs : 0 < Hs) :
    π * Ls * (ws ^ 2 - (ws - 2 * Hs) ^ 2) / 4 = π * Ls * Hs * (ws - Hs) := by
  ring

/-- The derivative of the throughput with respect to the load Bs is the load-independent time ts + ns·ca divided by the square of the run time. -/
theorem throughput_derivative_with_respect_to_load (Bs ts ns ca cb : ℝ) (hBs : 0 < Bs) (hts : 0 < ts) (hns : 0 < ns) (hca : 0 < ca)
    (hcb : 0 < cb) :
    deriv (fun Bs ↦ Bs / (ts + ns * (ca + cb * Bs))) Bs = (ts + ns * ca) / (ts + ns * (ca + cb * Bs)) ^ 2 := by
  have hder : HasDerivAt (fun Bs ↦ Bs / (ts + ns * (ca + cb * Bs))) _ Bs :=
    (hasDerivAt_id' _).fun_div (((((hasDerivAt_id' _).const_mul cb).const_add ca).const_mul ns).const_add ts) (by positivity)
  rw [hder.deriv]
  ring

/-- At the load (ts + ns·ca)/(ns·cb), the throughput equals 1/(2·ns·cb), half of the ceiling 1/(ns·cb). -/
theorem throughput_at_half_ceiling_load (ts ns ca cb : ℝ) (hts : 0 < ts) (hns : 0 < ns) (hca : 0 < ca) (hcb : 0 < cb) :
    (ts + ns * ca) / (ns * cb) / (ts + ns * (ca + cb * ((ts + ns * ca) / (ns * cb)))) = 1 / (2 * ns * cb) := by
  field_simp
  ring

/-- The throughput equals the ceiling 1/(ns·cb) times Bs/(Bs + B½), where B½ = (ts + ns·ca)/(ns·cb) is the half-ceiling load. -/
theorem throughput_in_saturation_form (Bs ts ns ca cb : ℝ) (hBs : 0 < Bs) (hts : 0 < ts) (hns : 0 < ns) (hca : 0 < ca)
    (hcb : 0 < cb) :
    Bs / (ts + ns * (ca + cb * Bs)) = 1 / (ns * cb) * Bs / (Bs + (ts + ns * ca) / (ns * cb)) := by
  field_simp
  ring

/-- The throughput computed with the flat-wafer dose time cb, divided by that computed with the true dose time fs·cb, equals 1 + (fs − 1)·ns·cb·Bs/(ts + ns·(ca + cb·Bs)). -/
theorem ratio_of_flat_wafer_to_true_throughput (Bs ts ns ca cb fs : ℝ) (hBs : 0 < Bs) (hts : 0 < ts) (hns : 0 < ns) (hca : 0 < ca)
    (hcb : 0 < cb) (hfs : 0 < fs) :
    Bs / (ts + ns * (ca + cb * Bs)) / (Bs / (ts + ns * (ca + fs * cb * Bs))) = 1 + (fs - 1) * ns * cb * Bs / (ts + ns * (ca + cb * Bs)) := by
  field_simp
  ring

end ThroughputOfABatchFurnaceFor
